import Mathlib

/-!
# Electron injection into a floating gate: threshold shift and Poisson count

A pulse injects electrons one by one into the floating gate of a memory cell. The floating gate is a conductor with total charge Q before the injection. It couples through the constant capacitance Cg to the control gate at voltage Vg, and through the constant capacitance Cs to one other conductor at voltage Vs. Its potential is (Cg·Vg + Cs·Vs + Q)/(Cg + Cs). The injected electrons carry the total charge −dQ, so dQ is the magnitude of this charge.

For the electron count, lam is the constant probability per unit time that an electron enters, and t is the time since the start of the pulse. Entries in disjoint time intervals are independent, no electron leaves, and the count starts at zero. The probability of exactly n electrons at time t is then the Poisson expression exp(−lam·t)·(lam·t)ⁿ/n!.
-/

open Real

namespace ElectronInjectionIntoAFloatingGate

/-- If the floating-gate charge falls by dQ and the control-gate voltage rises by dQ/Cg, the floating-gate potential keeps its value. -/
theorem control_gate_shift_compensates_injected_charge (Cg Cs Vg Vs Q dQ : ℝ) (hCg : 0 < Cg) (hCs : 0 < Cs) (hVg : 0 < Vg) (hVs : 0 < Vs)
    (hQ : 0 < Q) (hdQ : 0 < dQ) :
    (Cg * (Vg + dQ / Cg) + Cs * Vs + Q - dQ) / (Cg + Cs) = (Cg * Vg + Cs * Vs + Q) / (Cg + Cs) := by
  field_simp
  ring

/-- Let p₂ and p₃ be the Poisson probabilities of exactly two and exactly three injected electrons at time t. The derivative of p₃ with respect to t is lam·(p₂ − p₃). -/
theorem poisson_probability_three_electrons_satisfies_rate_equation (lam t : ℝ) (hlam : 0 < lam) (ht : 0 < t) :
    deriv (fun t ↦ exp ((-lam) * t) * (lam * t) ^ 3 / 6) t = lam * (exp ((-lam) * t) * (lam * t) ^ 2 / 2 - exp ((-lam) * t) * (lam * t) ^ 3 / 6) := by
  have hder : HasDerivAt (fun t ↦ exp ((-lam) * t) * (lam * t) ^ 3 / 6) _ t :=
    (((hasDerivAt_id' _).const_mul (-lam)).exp.fun_mul (((hasDerivAt_id' _).const_mul lam).fun_pow 3)).div_const 6
  rw [hder.deriv]
  ring

end ElectronInjectionIntoAFloatingGate
